import Mathlib

/-!
# Factoring the instability conditions of Verlet and implicit midpoint at the 4:1 resonance

An oscillator with position q, momentum p and potential gradient V′(q) = ω²q+κq²+μq³+… is integrated with step h at the 4:1 resonance: ω²h²=2 for Verlet, ω²h²=4 for implicit midpoint. Here kq=h²κ and gq=h²μ, both assumed positive. The theorems factor expressions from two instability criteria, which are taken as given.

First, with x=q+hp/2 and step index j, implicit midpoint reads xⱼ₊₁+xⱼ₋₁ = aI·xⱼ²+bI·xⱼ³+…, where aI=−kq/8 and bI=kq²/64−gq/16. The origin is unstable if bI(aI²+bI)<0.

Second, the small, slowly varying complex amplitude A of the position (Verlet) or of the mean of successive positions (midpoint) obeys dA/dj = −i(P|A|²A+QĀ³). This equation's origin is unstable if P²−Q²<0. For Verlet, 2P=kq²−3gq and 2Q=−(kq²+gq). For implicit midpoint, 8P=kq²−3gq and 8Q=−gq.
-/

open Real

namespace FactoringTheInstabilityConditionsOfVerlet

/-- For the quadratic and cubic coefficients aI and bI of the implicit midpoint recurrence at the 4:1 resonance, 2048·bI(aI² + bI) equals (kq² − 4gq)(kq² − 2gq). -/
theorem midpoint_map_coefficient_product_factors (kq gq aI bI : ℝ) (hkq : 0 < kq) (hgq : 0 < gq) (eaI : aI = (-kq) / 8)
    (ebI : bI = kq ^ 2 / 64 - gq / 16) :
    2048 * bI * (aI ^ 2 + bI) = (kq ^ 2 - 4 * gq) * (kq ^ 2 - 2 * gq) := by
  subst ebI eaI
  ring

/-- For the Verlet amplitude equation at the 4:1 resonance, the expression (kq² − 3gq)² − (kq² + gq)², which is 4(P² − Q²), equals 8gq(gq − kq²). -/
theorem verlet_amplitude_coefficient_square_difference_factors (kq gq : ℝ) (hkq : 0 < kq) (hgq : 0 < gq) :
    (kq ^ 2 - 3 * gq) ^ 2 - (kq ^ 2 + gq) ^ 2 = 8 * gq * (gq - kq ^ 2) := by
  ring

/-- For the implicit midpoint amplitude equation at the 4:1 resonance, the expression (kq² − 3gq)² − gq², which is 64(P² − Q²), equals (kq² − 4gq)(kq² − 2gq). -/
theorem midpoint_amplitude_coefficient_square_difference_factors (kq gq : ℝ) (hkq : 0 < kq) (hgq : 0 < gq) :
    (kq ^ 2 - 3 * gq) ^ 2 - gq ^ 2 = (kq ^ 2 - 4 * gq) * (kq ^ 2 - 2 * gq) := by
  ring

end FactoringTheInstabilityConditionsOfVerlet
